import Mathlib

/-!
# Series loop with a nonlinear junction: discriminant of the small-signal modes and second-order voltage equation

A constant-voltage source drives a lumped series loop of resistance R, inductance L and a junction, modelled as a capacitance C parallel to a branch whose current follows the voltage without delay.

At a tunnel-diode bias point with differential conductance −1/Rₙ < 0, set r = R/Rₙ and lam = L/(Rₙ²C). Small deviations proportional to exp(st) obey lam·p² + (r−lam)·p + (1−r) = 0, where p = sRₙC.

The second theorem treats the nonlinear loop with a separate example characteristic, fs = Vs·exp(1−Vs) + (exp(Vs)−1)/10, which is increasing and so not that of a tunnel diode. In scaled units, Ls, Cs, Rs are L, C, R; Vbs is the source voltage, Vs the junction voltage, Js the loop current, fs the branch current, and Gs = dfs/dVs. Kirchhoff's laws give the time derivatives FI = dJs/dt = (Vbs−Rs·Js−Vs)/Ls and FV = dVs/dt = (Js−fs)/Cs.
-/

open Real

namespace SeriesLoopWithANonlinearJunction

/-- The discriminant (r − lam)² − 4·lam·(1 − r) of the scaled characteristic equation for small deviations equals (r + lam)² − 4·lam. -/
theorem discriminant_of_scaled_characteristic_equation (r lam : ℝ) (hr : 0 < r) (hlam : 0 < lam) :
    (r - lam) ^ 2 - 4 * lam * (1 - r) = (r + lam) ^ 2 - 4 * lam := by
  ring

/-- For the example characteristic fs and positive Ls, Cs, Rs, Vs, Js and Vbs, Kirchhoff's laws give Ls·Cs·d²Vs/dt² + (Rs·Cs + Ls·Gs)·FV = −(Vs + Rs·fs − Vbs). Here d²Vs/dt² stands for the chain-rule expression (∂FV/∂Js)·FI + (∂FV/∂Vs)·FV. -/
theorem second_order_voltage_equation_for_example_characteristic (Ls Cs Rs Vs Js Vbs FI fs FV Gs : ℝ) (hLs : 0 < Ls) (hCs : 0 < Cs) (hRs : 0 < Rs)
    (hVs : 0 < Vs) (hJs : 0 < Js) (hVbs : 0 < Vbs) (eFI : FI = (Vbs - Rs * Js - Vs) / Ls)
    (efs : fs = Vs * exp (1 - Vs) + (exp Vs - 1) / 10) (eFV : FV = (Js - fs) / Cs)
    (eGs : Gs = deriv (fun Vs ↦ Vs * exp (1 - Vs) + (exp Vs - 1) / 10) Vs) :
    Ls * Cs * (deriv (fun Js ↦ (Js - (Vs * exp (1 - Vs) + (exp Vs - 1) / 10)) / Cs) Js * FI + deriv (fun Vs ↦ (Js - (Vs * exp (1 - Vs) + (exp Vs - 1) / 10)) / Cs) Vs * FV) + (Rs * Cs + Ls * Gs) * FV = -(Vs + Rs * fs - Vbs) := by
  subst eGs eFV efs eFI
  have hder1 : HasDerivAt (fun Js ↦ (Js - (Vs * exp (1 - Vs) + (exp Vs - 1) / 10)) / Cs) _ Js :=
    ((hasDerivAt_id' _).sub_const (Vs * exp (1 - Vs) + (exp Vs - 1) / 10)).div_const Cs
  have hder2 : HasDerivAt (fun Vs ↦ (Js - (Vs * exp (1 - Vs) + (exp Vs - 1) / 10)) / Cs) _ Vs :=
    ((((hasDerivAt_id' _).fun_mul ((hasDerivAt_id' _).const_sub 1).exp).fun_add (((hasDerivAt_id' _).exp.sub_const 1).div_const 10)).const_sub Js).div_const Cs
  have hder3 : HasDerivAt (fun Vs ↦ Vs * exp (1 - Vs) + (exp Vs - 1) / 10) _ Vs :=
    ((hasDerivAt_id' _).fun_mul ((hasDerivAt_id' _).const_sub 1).exp).fun_add (((hasDerivAt_id' _).exp.sub_const 1).div_const 10)
  rw [hder1.deriv, hder2.deriv, hder3.deriv]
  field_simp
  ring

end SeriesLoopWithANonlinearJunction
